import Mathlib

/-!
# Depletion width of a reverse-biased p⁺n diode and the Newton–Kantorovich bias step

An abrupt p⁺n silicon junction below breakdown has uniform donor density N and permittivity ε, and the whole potential drop lies across a depleted n layer of width W. Poisson's equation gives U = aW², so W = √(U/a). Here U = V + V_bi is the reverse bias plus the built-in voltage, a = qN/(2ε), and q is the elementary charge. Capacitance readings C determine N and V_bi through a linear fit of 1/C² against V.

After a bias increase dU, Newton's method seeks the new width, starting from the old one. The Newton–Kantorovich theorem certifies bias steps up to 1/(2ω·dW/dU), where ω = 1/W is this model's affine-invariant Lipschitz constant; both expressions are taken as given. The variable x is the capacitance in 1/x² and a trial width in a·x².
-/

open Real

namespace DepletionWidthOfAReverseBiased

/-- For positive capacitance x, the derivative of 1/x² with respect to x is −2/x³. -/
theorem deriv_inverse_square_capacitance (x : ℝ) (hx : 0 < x) :
    deriv (fun x ↦ 1 / x ^ 2) x = (-2) / x ^ 3 := by
  have hder : HasDerivAt (fun x ↦ 1 / x ^ 2) _ x :=
    (hasDerivAt_const _ 1).fun_div ((hasDerivAt_id' _).fun_pow 2) (by positivity)
  rw [hder.deriv]
  field_simp
  ring

/-- For positive a and U, the depletion width W = √(U/a) has derivative dW/dU = W/(2U). -/
theorem deriv_depletion_width_eq_width_div_twice_potential_drop (a U : ℝ) (ha : 0 < a) (hU : 0 < U) :
    deriv (fun U ↦ √(U / a)) U = √(U / a) / (2 * U) := by
  have hder : HasDerivAt (fun U ↦ √(U / a)) _ U :=
    ((hasDerivAt_id' _).div_const a).sqrt (by positivity)
  rw [hder.deriv]
  grind

/-- For positive a, U and dU, the first Newton correction for a·x² = U + dU, starting from the old width W = √(U/a), equals (dW/dU)·dU. -/
theorem first_newton_correction_eq_width_deriv_mul_bias_step (a U dU : ℝ) (ha : 0 < a) (hU : 0 < U) (hdU : 0 < dU)
    (hne : deriv (fun x ↦ a * x ^ 2) (√(U / a)) ≠ 0) :
    (-(a * (√(U / a)) ^ 2 - U - dU)) / deriv (fun x ↦ a * x ^ 2) (√(U / a)) = deriv (fun U ↦ √(U / a)) U * dU := by
  have hder1 : HasDerivAt (fun x ↦ a * x ^ 2) _ (√(U / a)) :=
    ((hasDerivAt_id' _).fun_pow 2).const_mul a
  have hder2 : HasDerivAt (fun U ↦ √(U / a)) _ U :=
    ((hasDerivAt_id' _).div_const a).sqrt (by positivity)
  rw [hder1.deriv, hder2.deriv]
  grind

/-- For positive a and U, with W = √(U/a) and ω = 1/W, the step bound 1/(2ω·dW/dU) equals the total potential drop U. -/
theorem kantorovich_step_bound_eq_potential_drop (a U : ℝ) (ha : 0 < a) (hU : 0 < U)
    (hne : 2 * (1 / √(U / a)) * deriv (fun U ↦ √(U / a)) U ≠ 0) :
    1 / (2 * (1 / √(U / a)) * deriv (fun U ↦ √(U / a)) U) = U := by
  have hder : HasDerivAt (fun U ↦ √(U / a)) _ U :=
    ((hasDerivAt_id' _).div_const a).sqrt (by positivity)
  rw [hder.deriv]
  grind

end DepletionWidthOfAReverseBiased
